import Mathlib

/-!
# Hydrogen loss from a carbon film under ion irradiation

Ions crossing a hydrogenated amorphous carbon film release bonded hydrogen atoms. Some pair to H₂, and the others bond again. Broken bonds take back part of the paired hydrogen, and the remaining molecules escape. The film has fixed thickness, its hydrogen density is uniform, and the coefficients are constant.

The density of bonded hydrogen atoms is g, and w·g ≥ r is taken to hold. An ion releases q·g atoms per unit path length on average, where q is the release cross-section. A fraction w·g of them pairs, where w is a volume. The broken bonds take back r atoms per released atom.

The ion fluence is f, the initial hydrogen density a, the residual density b = r/w, and k = q·r is a cross-section. Hsol is the hydrogen density at fluence f with retrapping.
-/

open Real

namespace HydrogenLossFromACarbonFilm

/-- The hydrogen loss per unit volume and unit fluence, q·g·(w·g − r), equals the logistic expression with cross-section q·r and residual density r/w. -/
theorem hydrogen_loss_rate_eq_logistic_form (q w r g : ℝ) (hq : 0 < q) (hw : 0 < w) (hr : 0 < r) (hg : 0 < g) :
    q * g * (w * g - r) = q * r * g * (g / (r / w) - 1) := by
  field_simp

/-- Where its denominator is nonzero, the formula for the hydrogen density with retrapping satisfies the logistic loss equation: its derivative with respect to fluence is −k·Hsol·(Hsol/b − 1). -/
theorem density_with_retrapping_satisfies_logistic_equation (a b k f Hsol : ℝ) (ha : 0 < a) (hb : 0 < b) (hk : 0 < k) (hf : 0 < f)
    (hne : 1 + (b / a - 1) * exp ((-k) * f) ≠ 0)
    (eHsol : Hsol = b / (1 + (b / a - 1) * exp ((-k) * f))) :
    deriv (fun f ↦ b / (1 + (b / a - 1) * exp ((-k) * f))) f = (-k) * Hsol * (Hsol / b - 1) := by
  subst eHsol
  have hder : HasDerivAt (fun f ↦ b / (1 + (b / a - 1) * exp ((-k) * f))) _ f :=
    (hasDerivAt_const _ b).fun_div ((((hasDerivAt_id' _).const_mul (-k)).exp.const_mul (b / a - 1)).const_add 1) hne
  rw [hder.deriv]
  grind

/-- The hydrogen density a/(1 + q·w·a·f) satisfies the balance for pairing without retrapping: its derivative with respect to fluence is −q·w times the square of the density. -/
theorem density_without_retrapping_satisfies_pairing_equation (a f q w : ℝ) (ha : 0 < a) (hf : 0 < f) (hq : 0 < q) (hw : 0 < w) :
    deriv (fun f ↦ a / (1 + q * w * a * f)) f = (-q) * w * (a / (1 + q * w * a * f)) ^ 2 := by
  have hder : HasDerivAt (fun f ↦ a / (1 + q * w * a * f)) _ f :=
    (hasDerivAt_const _ a).fun_div (((hasDerivAt_id' _).const_mul (q * w * a)).const_add 1) (by positivity)
  rw [hder.deriv]
  field_simp
  ring

end HydrogenLossFromACarbonFilm
